import Mathlib

/-!
# Two-phase model of the ordering transition in a finite Cu₃Au block

A periodic block of Cu₃Au is either disordered or in one of g equally weighted ordered phases; mixed states are left out. Each phase has a constant energy and a constant entropy. The variable b is 1/(kT), and bz is its value at the temperature where the disordered phase and a single ordered phase have equal weight. M is the latent heat of the whole block, the energy of the disordered phase minus that of an ordered one. Divided by the weight of the disordered phase, the partition function is 1 + g·exp((b − bz)·M).

For the energy cumulant 1 − ⟨E⁴⟩/(3⟨E²⟩²), u and w are the absolute values of the energy densities of the ordered and the disordered phase, both nonzero. The minimum of the cumulant over the probability of order is 1 − (u² + w²)²/(12u²w²).
-/

open Real

namespace TwoPhaseModelOfTheOrdering

/-- At b = bz, the logarithm of the partition function relative to the weight of the disordered phase has the derivative M·g/(1 + g) with respect to b. -/
theorem deriv_log_relative_partition_function_at_equal_weight (bz M g : ℝ) (hbz : 0 < bz) (hM : 0 < M) (hg : 0 < g) :
    deriv (fun b ↦ log (1 + g * exp ((b - bz) * M))) bz = M * g / (1 + g) := by
  have hder : HasDerivAt (fun b ↦ log (1 + g * exp ((b - bz) * M))) _ bz :=
    (((((hasDerivAt_id' _).sub_const bz).mul_const M).exp.const_mul g).const_add 1).log (by positivity)
  rw [hder.deriv]
  simp
  ring

/-- The expression for the minimum of the energy cumulant equals 2/3 minus one twelfth of the square of u/w − w/u. -/
theorem cumulant_minimum_eq_two_thirds_sub_dip (u w : ℝ) (hu : 0 < u) (hw : 0 < w) :
    1 - (u ^ 2 + w ^ 2) ^ 2 / (12 * u ^ 2 * w ^ 2) = 2 / 3 - (u / w - w / u) ^ 2 / 12 := by
  field_simp
  ring

end TwoPhaseModelOfTheOrdering
